import Mathlib

/-!
# Space-charge-limited current in a compensated layer with deep traps

Electrons enter at x = 0 a layer of permittivity es whose deep donors (density Nd) are partly compensated by acceptors. Transport is steady planar drift at constant mobility; the field magnitude E vanishes at x = 0. The free-electron density is n, at equilibrium na. A donor is empty with probability nb/(n+nb), nb being a constant density, so Ns = Nd·nb/(na+nb) is the equilibrium density of empty donors (traps). qs is the elementary charge, kTs the thermal energy kT.

Gauss's law reads es·dE/dx = qs·Ns·g, with reduced space charge g = (n−na)[1+Ns/(n+nb)]/Ns. Define u = na/n, bs = nb/na, δ = na/Ns and sv = u/δ. Current and voltage follow from A = ∫du/g and B = ∫u du/g, taken from 0 to the anode value of u.
-/

open Real

namespace SpaceChargeLimitedCurrentInA

/-- When the free-electron density goes from na to n, the density of empty donors drops by Ns·(n − na)/(n + nb), where Ns = Nd·nb/(na + nb). -/
theorem injected_trapped_electron_density (n na nb Nd : ℝ) (hn : 0 < n) (hna : 0 < na) (hnb : 0 < nb) (hNd : 0 < Nd) :
    Nd * nb / (na + nb) - Nd * nb / (n + nb) = Nd * nb / (na + nb) * (n - na) / (n + nb) := by
  field_simp
  ring

/-- With n = na/u and nb = bs·na, the injected free plus trapped electron density divided by Ns is g = (1 − u)[1/(1 + bs·u) + δ/u], where δ = na/Ns. -/
theorem reduced_space_charge_in_terms_of_u (Ns na bs u : ℝ) (hNs : 0 < Ns) (hna : 0 < na) (hbs : 0 < bs) (hu : 0 < u) :
    (na / u - na) * (1 + Ns / (na / u + bs * na)) / Ns = (1 - u) * (1 / (1 + bs * u) + na / Ns / u) := by
  field_simp
  ring

/-- For u > 0 and u ≠ 1, the derivative of −(1 + bs)·log(1 − u) − bs·u with respect to u is (1 + bs·u)/(1 − u). This is the integrand 1/g of A when trapped charge dominates (δ set to 0). -/
theorem current_integral_antiderivative_trapped_charge_dominant (bs u : ℝ) (hbs : 0 < bs) (hu : 0 < u) (hne : 1 - u ≠ 0) :
    deriv (fun u ↦ (-(1 + bs)) * log (1 - u) - bs * u) u = (1 + bs * u) / (1 - u) := by
  have hder : HasDerivAt (fun u ↦ (-(1 + bs)) * log (1 - u) - bs * u) _ u :=
    ((((hasDerivAt_id' _).const_sub 1).log hne).const_mul (-(1 + bs))).fun_sub ((hasDerivAt_id' _).const_mul bs)
  rw [hder.deriv]
  field_simp
  ring

/-- For u > 0 and u ≠ 1, the derivative of −(1 + bs)·log(1 − u) − bs·u − u − bs·u²/2 with respect to u is u(1 + bs·u)/(1 − u). This is the integrand u/g of B when trapped charge dominates (δ set to 0). -/
theorem voltage_integral_antiderivative_trapped_charge_dominant (bs u : ℝ) (hbs : 0 < bs) (hu : 0 < u) (hne : 1 - u ≠ 0) :
    deriv (fun u ↦ (-(1 + bs)) * log (1 - u) - bs * u - u - bs * u ^ 2 / 2) u = u * (1 + bs * u) / (1 - u) := by
  have hder : HasDerivAt (fun u ↦ (-(1 + bs)) * log (1 - u) - bs * u - u - bs * u ^ 2 / 2) _ u :=
    ((((((hasDerivAt_id' _).const_sub 1).log hne).const_mul (-(1 + bs))).fun_sub ((hasDerivAt_id' _).const_mul bs)).fun_sub (hasDerivAt_id' _)).fun_sub ((((hasDerivAt_id' _).fun_pow 2).const_mul bs).div_const 2)
  rw [hder.deriv]
  field_simp
  ring

/-- The derivative of sv − log(1 + sv) with respect to sv is 1/(1 + 1/sv). This is the integrand 1/g of A in the full-trap approximation g ≈ 1 + δ/u. -/
theorem current_integral_antiderivative_traps_full (sv : ℝ) (hsv : 0 < sv) :
    deriv (fun sv ↦ sv - log (1 + sv)) sv = 1 / (1 + 1 / sv) := by
  have hder : HasDerivAt (fun sv ↦ sv - log (1 + sv)) _ sv :=
    (hasDerivAt_id' _).fun_sub (((hasDerivAt_id' _).const_add 1).log (by positivity))
  rw [hder.deriv]
  field_simp
  ring

/-- On the trap-filled profile n ∝ 1/x, E = qs·Ns·x/es, the ratio of diffusion to drift current, written with the Einstein relation as −(kTs/qs)(dn/dx)/(nE), equals es·kTs/(qs²·Ns·x²). -/
theorem diffusion_to_drift_ratio_on_trap_filled_profile (x Ns qs es kTs : ℝ) (hx : 0 < x) (hNs : 0 < Ns) (hqs : 0 < qs) (hes : 0 < es)
    (hkTs : 0 < kTs) :
    (-(kTs / qs)) * deriv (fun x ↦ 1 / x) x / (1 / x * (qs * Ns * x / es)) = es * kTs / (qs ^ 2 * Ns * x ^ 2) := by
  have hder : HasDerivAt (fun x ↦ 1 / x) _ x :=
    (hasDerivAt_const _ 1).fun_div (hasDerivAt_id' _) (by positivity)
  rw [hder.deriv]
  field_simp
  ring

end SpaceChargeLimitedCurrentInA
